import Mathlib

/-!
# Electron density in a nitride buffer compensated by a deep acceptor

A uniform, neutral buffer in thermal equilibrium holds N_D fully ionised donors and N_T independent acceptors, neutral or negative, at depth Δ below the conduction band edge E_C. Holes are omitted. Electrons obey Boltzmann statistics, n = N_C·exp(−zz), with effective density of states N_C, Fermi level E_F and zz = (E_C − E_F)/kT.

Further, dd = Δ/kT, gg is the neutral acceptor's degeneracy divided by the negative one's, and n₁ = gg·N_C·exp(−dd). With y = n/N_T, ep = n₁/N_T and x = N_D/N_T (written ka or kk), neutrality reads y + y/(y + ep) = x. With u = 1/ep and b = (1 − x)u + 1, its positive root is y = 2x/(b + √(b² + 4xu)).

Dropping free electrons from the balance gives, for N_T > N_D, the density n₀ = n₁N_D/(N_T − N_D); y0a is n₀/N_T.
-/

open Real

namespace ElectronDensityInANitrideBuffer

/-- The fraction of negative acceptors, formed from the statistical weights exp(dd − zz) for the negative state and gg for the neutral one, equals n/(n + n₁), with both densities in units of N_C. -/
theorem charged_acceptor_fraction_eq_density_ratio (gg zz dd : ℝ) (hgg : 0 < gg) (hzz : 0 < zz) (hdd : 0 < dd) :
    exp (dd - zz) / (gg + exp (dd - zz)) = exp (-zz) / (exp (-zz) + gg * exp (-dd)) := by
  simp only [Real.exp_add, Real.exp_sub, Real.exp_neg]
  field_simp
  ring

/-- For N_T ≠ N_D, the sum n₀/N_D + n₀/(N_T − N_D) equals ep/(1 − ka)², which is n₁N_T/(N_T − N_D)². -/
theorem sum_of_approximate_density_ratios_eq (ep ka y0a : ℝ) (hep : 0 < ep) (hka : 0 < ka) (hne : 1 - ka ≠ 0)
    (hne1 : (1 - ka) ^ 2 ≠ 0) (ey0a : y0a = ep * ka / (1 - ka)) :
    y0a / ka + y0a / (1 - ka) = ep / (1 - ka) ^ 2 := by
  subst ey0a
  field_simp
  ring

/-- The expression for the positive root y of the neutrality equation, evaluated at u = 0 (thermally emptied acceptors), equals kk, which corresponds to n = N_D. -/
theorem neutrality_root_at_zero_inverse_ep_eq_donor_ratio (kk : ℝ) (hkk : 0 < kk)
    (hne : (1 - kk) * 0 + 1 + √(((1 - kk) * 0 + 1) ^ 2 + 4 * kk * 0) ≠ 0) :
    2 * kk / ((1 - kk) * 0 + 1 + √(((1 - kk) * 0 + 1) ^ 2 + 4 * kk * 0)) = kk := by
  norm_num

end ElectronDensityInANitrideBuffer
